import Mathlib

/-!
# Infidelity of a GHZ state under dephasing and detuning: initial slope and crossover time

A register of z qubits starts in the GHZ state (|0…0⟩ + |1…1⟩)/√2, which is also the target. Each qubit undergoes independent Markovian dephasing at rate g and has the same angular detuning dl. The dimensionless time is x = z·g·t, where t is the elapsed time, and r = dl/g is the ratio of detuning to dephasing rate.

The solution of this model is taken as given: the coherence decays by the factor exp(−x) and acquires the phase r·x, so the infidelity with the target is ε = (1 − exp(−x)·cos(r·x))/2. For large r at fixed y = r²·x/2, the infidelity is approximately y(1 + y)/r², so y = 1 marks the crossover from linear to quadratic growth in time. In the theorems, r, z, g and dl are positive real numbers.
-/

open Real

namespace InfidelityOfAGhzStateUnder

/-- The derivative of the infidelity (1 − exp(−x)·cos(r·x))/2 with respect to the dimensionless time x equals 1/2 at x = 0, for every positive ratio r of detuning to dephasing rate. -/
theorem infidelity_initial_slope_eq_half (r : ℝ) (hr : 0 < r) :
    deriv (fun x ↦ (1 - exp (-x) * cos (r * x)) / 2) 0 = 1 / 2 := by
  have hder : HasDerivAt (fun x ↦ (1 - exp (-x) * cos (r * x)) / 2) _ 0 :=
    (((hasDerivAt_id' _).fun_neg.exp.fun_mul ((hasDerivAt_id' _).const_mul r).cos).const_sub 1).div_const 2
  rw [hder.deriv]
  norm_num

/-- At the time t = 2·g/(z·dl²), the scaled time y = (dl/g)²·z·g·t/2 equals 1. -/
theorem scaled_time_eq_one_at_crossover_time (z g dl : ℝ) (hz : 0 < z) (hg : 0 < g) (hdl : 0 < dl) :
    (dl / g) ^ 2 * z * g * (2 * g / (z * dl ^ 2)) / 2 = 1 := by
  field_simp

end InfidelityOfAGhzStateUnder
